import Mathlib

/-!
# Gold diffusion into a silicon wafer by the kick-out mechanism

Gold enters a silicon wafer through both faces and takes lattice sites by pushing out silicon self-interstitials. The reaction is in local equilibrium, with interstitial gold at its equilibrium concentration everywhere. The self-interstitial concentration is then kp divided by the substitutional gold concentration, where kp is the product of the equilibrium values of these two concentrations.

The time is tau. In the first theorem, y is the position measured from the mid-plane and cc a sample gold concentration, in dimensionless numbers.

The second theorem takes self-interstitials to be much rarer than substitutional gold and the interior to be far from saturation. L is the wafer thickness, Ss the equilibrium concentration of substitutional gold, Dst the self-interstitial diffusivity times kp/Ss², and amp the mid-plane gold concentration. Two fixed planes lie symmetrically about the mid-plane; b is √(ln(C/amp)), with C the gold concentration at these planes.
-/

open Real

namespace GoldDiffusionIntoASiliconWafer

/-- For the sample gold concentration cc = 2 + y² + tau·y, the time derivative of the gold concentration minus the self-interstitial concentration is (1 + kp/cc²) times the time derivative of the gold concentration. -/
theorem deriv_gold_minus_interstitials_for_sample_profile (y tau kp cc : ℝ) (hy : 0 < y) (htau : 0 < tau) (hkp : 0 < kp)
    (ecc : cc = 2 + y ^ 2 + tau * y) :
    deriv (fun tau ↦ 2 + y ^ 2 + tau * y - kp / (2 + y ^ 2 + tau * y)) tau = (1 + kp / cc ^ 2) * deriv (fun tau ↦ 2 + y ^ 2 + tau * y) tau := by
  subst ecc
  have hder1 : HasDerivAt (fun tau ↦ 2 + y ^ 2 + tau * y - kp / (2 + y ^ 2 + tau * y)) _ tau :=
    (((hasDerivAt_id' _).mul_const y).const_add (2 + y ^ 2)).fun_sub ((hasDerivAt_const _ kp).fun_div (((hasDerivAt_id' _).mul_const y).const_add (2 + y ^ 2)) (by positivity))
  have hder2 : HasDerivAt (fun tau ↦ 2 + y ^ 2 + tau * y) _ tau :=
    ((hasDerivAt_id' _).mul_const y).const_add (2 + y ^ 2)
  rw [hder1.deriv, hder2.deriv]
  ring

/-- If the mid-plane concentration is amp = 2·Ss·√(π·Dst·tau)/L, the gold content per area between the two planes, 2·L·amp·b/√π, grows at the rate 4·√π·Dst·Ss²·b/(L·amp). -/
theorem gold_content_growth_rate_between_fixed_planes (tau L Dst Ss b amp : ℝ) (htau : 0 < tau) (hL : 0 < L) (hDst : 0 < Dst) (hSs : 0 < Ss)
    (hb : 0 < b) (eamp : amp = 2 * Ss * √(π * Dst * tau) / L) :
    deriv (fun tau ↦ 2 * L * (2 * Ss * √(π * Dst * tau) / L) * b / √π) tau = 4 * √π * Dst * Ss ^ 2 * b / (L * amp) := by
  subst eamp
  have hder : HasDerivAt (fun tau ↦ 2 * L * (2 * Ss * √(π * Dst * tau) / L) * b / √π) _ tau :=
    (((((((hasDerivAt_id' _).const_mul (π * Dst)).sqrt (by positivity)).const_mul (2 * Ss)).div_const L).const_mul (2 * L)).mul_const b).div_const (√π)
  rw [hder.deriv]
  field_simp
  rw [Real.sq_sqrt (by positivity)]
  ring

end GoldDiffusionIntoASiliconWafer
